import Mathlib

/-!
# Area loading in TEOS oxide growth on a trenched wafer

Oxide grows from tetraethoxysilane (TEOS) on a blanket wafer and a uniformly trenched wafer under identical gas conditions. Dilute TEOS diffuses in steady state, with diffusivity D, through a layer of thickness d. It deposits by a first-order reaction with rate constant k on every face, and its concentration inside the trenches equals that at the wafer surface.

Da = kd/D is the Damköhler number. The area factor a is true surface area divided by projected area; for trench depth H and pitch P, a = 1 + 2H/P. Balancing supply and consumption gives the pattern-to-blanket ratio of initial growth rates R = (1 + Da)/(1 + a·Da). The loading loss is L = 1 − R, and a·R is the TEOS uptake per projected area relative to the blanket wafer. Da and a are positive.
-/

open Real

namespace AreaLoadingInTeosOxideGrowth

/-- The loading loss L = 1 − R equals (a − 1)·Da/(1 + a·Da). -/
theorem loading_loss_closed_form (Da a : ℝ) (hDa : 0 < Da) (ha : 0 < a) :
    1 - (1 + Da) / (1 + a * Da) = (a - 1) * Da / (1 + a * Da) := by
  field_simp
  ring

/-- At fixed area factor, the slope of the loading loss against ln Da, that is Da·dL/dDa, equals (a − 1)·Da/(1 + a·Da)². -/
theorem loading_loss_slope_in_log_damkohler (Da a : ℝ) (hDa : 0 < Da) (ha : 0 < a) :
    Da * deriv (fun Da ↦ 1 - (1 + Da) / (1 + a * Da)) Da = (a - 1) * Da / (1 + a * Da) ^ 2 := by
  have hder : HasDerivAt (fun Da ↦ 1 - (1 + Da) / (1 + a * Da)) _ Da :=
    (((hasDerivAt_id' _).const_add 1).fun_div (((hasDerivAt_id' _).const_mul a).const_add 1) (by positivity)).const_sub 1
  rw [hder.deriv]
  ring

/-- At Da = 1/a, the expression (a − 1)·Da/(1 + a·Da)² for the slope of the loss against ln Da takes the value (a − 1)/(4a). -/
theorem loss_slope_at_damkohler_inverse_area_factor (a : ℝ) (ha : 0 < a) :
    (a - 1) * (1 / a) / (1 + a * (1 / a)) ^ 2 = (a - 1) / (4 * a) := by
  field_simp
  ring

/-- With the area factor 2a − 1, which results from doubling the depth of trenches with area factor a, the loading loss equals 2(a − 1)·Da/(1 + (2a − 1)·Da), provided the denominator is nonzero. -/
theorem loading_loss_for_doubled_trench_depth (Da a : ℝ) (hDa : 0 < Da) (ha : 0 < a) (hne : 1 + (2 * a - 1) * Da ≠ 0) :
    1 - (1 + Da) / (1 + (2 * a - 1) * Da) = 2 * (a - 1) * Da / (1 + (2 * a - 1) * Da) := by
  grind

/-- At fixed Da, the derivative of the relative TEOS uptake a·R with respect to the area factor a equals (1 + Da)/(1 + a·Da)². -/
theorem relative_uptake_derivative_in_area_factor (Da a : ℝ) (hDa : 0 < Da) (ha : 0 < a) :
    deriv (fun a ↦ a * (1 + Da) / (1 + a * Da)) a = (1 + Da) / (1 + a * Da) ^ 2 := by
  have hder : HasDerivAt (fun a ↦ a * (1 + Da) / (1 + a * Da)) _ a :=
    ((hasDerivAt_id' _).mul_const (1 + Da)).fun_div (((hasDerivAt_id' _).mul_const Da).const_add 1) (by positivity)
  rw [hder.deriv]
  ring

end AreaLoadingInTeosOxideGrowth
